import Mathlib

/-!
# Tunnel field and equalising voltage in a tapered memory hole

A memory cell is modelled as a long coaxial capacitor without axial field: a channel of radius rr and a surrounding gate, both equipotentials, are separated by a uniform, charge-free dielectric of thickness th across which the voltage vv drops. Gauss's law gives the tunnel field at the channel surface, E = vv/(rr·log(1 + th/rr)), with log the natural logarithm. Write x = th/rr and f(x) = x/log(1 + x). The radius sensitivity ∂log E/∂log rr at fixed vv and th is S = −1 + x/((1 + x)·log(1 + x)).

In a tapered hole, another cell has the same dielectric thickness but channel radius rr·(1 + dd); the fractional radius change dd is called d when it is the variable of differentiation. The voltage giving this cell the same field E, divided by vv, is the equalising voltage ratio (1 + dd)·log(1 + x/(1 + dd))/log(1 + x).
-/

open Real

namespace TunnelFieldAndEqualisingVoltageIn

/-- The tunnel field at the channel surface equals the planar field vv/th times the factor f(x), where x = th/rr. -/
theorem tunnel_field_eq_planar_field_mul_shape_factor (rr th vv : ℝ) (hrr : 0 < rr) (hth : 0 < th) (hvv : 0 < vv)
    (hne : rr * log (1 + th / rr) ≠ 0) (hne1 : log (1 + th / rr) ≠ 0) :
    vv / (rr * log (1 + th / rr)) = vv / th * (th / rr) / log (1 + th / rr) := by
  field_simp

/-- At fixed channel radius and voltage, the thickness sensitivity th·∂log E/∂th of the tunnel field equals −1 − S. -/
theorem thickness_sensitivity_eq_neg_one_sub_radius_sensitivity (rr th vv : ℝ) (hrr : 0 < rr) (hth : 0 < th) (hvv : 0 < vv)
    (hne : rr * log (1 + th / rr) ≠ 0) (hne1 : (1 + th / rr) * log (1 + th / rr) ≠ 0) :
    th * deriv (fun th ↦ log (vv / (rr * log (1 + th / rr)))) th = (-1) - ((-1) + th / rr / ((1 + th / rr) * log (1 + th / rr))) := by
  have hder : HasDerivAt (fun th ↦ log (vv / (rr * log (1 + th / rr)))) _ th :=
    ((hasDerivAt_const _ vv).fun_div (((((hasDerivAt_id' _).div_const rr).const_add 1).log (by positivity)).const_mul rr) hne).log (by positivity)
  rw [hder.deriv]
  field_simp
  ring

/-- For a cell whose channel radius is larger by the fraction dd > 0, the equalising voltage ratio equals f(x)/f(y), where y = x/(1 + dd). -/
theorem equalising_voltage_ratio_eq_shape_factor_ratio (x dd : ℝ) (hx : 0 < x) (hdd : 0 < dd) (hne : log (1 + x) ≠ 0)
    (hne1 : x / (1 + dd) / log (1 + x / (1 + dd)) ≠ 0) (hne2 : log (1 + x / (1 + dd)) ≠ 0) :
    (1 + dd) * log (1 + x / (1 + dd)) / log (1 + x) = x / log (1 + x) / (x / (1 + dd) / log (1 + x / (1 + dd))) := by
  field_simp

/-- The derivative of the equalising voltage ratio with respect to the fractional radius change d, taken at d = 0, equals −S. -/
theorem equalising_voltage_slope_eq_neg_radius_sensitivity (x : ℝ) (hx : 0 < x) (hne : log (1 + x) ≠ 0) (hne1 : (1 + x) * log (1 + x) ≠ 0) :
    deriv (fun d ↦ (1 + d) * log (1 + x / (1 + d)) / log (1 + x)) 0 = -((-1) + x / ((1 + x) * log (1 + x))) := by
  have hder : HasDerivAt (fun d ↦ (1 + d) * log (1 + x / (1 + d)) / log (1 + x)) _ 0 :=
    (((hasDerivAt_id' _).const_add 1).fun_mul ((((hasDerivAt_const _ x).fun_div ((hasDerivAt_id' _).const_add 1) (by positivity)).const_add 1).log (by positivity))).div_const (log (1 + x))
  rw [hder.deriv]
  field_simp
  ring

end TunnelFieldAndEqualisingVoltageIn
